import Mathlib

/-!
# Coupling-constant scaling of a model exchange-correlation kernel for the electron gas

A uniform electron gas (atomic units, Fermi wave number k) has its repulsion multiplied by the coupling constant lam at fixed density. At wave number q and imaginary frequency iu, the full-coupling exchange-correlation kernel is assumed to be −4π/[q² + 4k²(1+2·cs·u/k²)/(1+b·g)]. Here g = 1/(πk) is proportional to the Wigner–Seitz radius rₛ, b sets the correlation term, and cs is the memory time in units of the inverse Fermi energy.

At coupling lam, flam is the kernel and chil the density response; vq = 4π/q². The Lindhard response is chi0 = −k·Ls/π², where Ls depends only on z = q/(2k) and y = u/(qk).

With P = z²/(1+4·cs·z·y), set A = 1+P, X = Ls/z² and B = X+b·P, so that g·X = −vq·chi0. The correlation energy per electron ε_c and its potential part U are integrals over z and y with weight −12k²z³/π.
-/

open Real

namespace CouplingConstantScalingOfAModel

/-- The full-coupling model kernel, evaluated at k/lam, q/lam and u/lam² and divided by lam, equals flam = −4π·lam/[q² + 4k²(1+2·cs·u/k²)/(1+lam·b/(πk))]. -/
theorem scaled_model_kernel_closed_form (lam q u k b cs flam : ℝ) (hlam : 0 < lam) (hq : 0 < q) (hu : 0 < u) (hk : 0 < k)
    (hb : 0 < b) (hcs : 0 < cs)
    (eflam : flam = (-4) * π * lam / (q ^ 2 + 4 * k ^ 2 * (1 + 2 * cs * u / k ^ 2) / (1 + lam * b / (π * k)))) :
    (-4) * π / ((q / lam) ^ 2 + 4 * (k / lam) ^ 2 * (1 + 2 * cs * (u / lam ^ 2) / (k / lam) ^ 2) / (1 + b / (π * (k / lam)))) / lam = flam := by
  subst eflam
  field_simp

/-- For the model kernel, the Dyson response chil = chi0/[1 − (lam·vq + flam)·chi0] equals lam times the full-coupling response at k/lam, q/lam and u/lam². The same value Ls is used on both sides, and both Dyson denominators are assumed nonzero. -/
theorem model_density_response_scaling (lam q u k b cs Ls chi0 flam vq chil : ℝ) (hlam : 0 < lam) (hq : 0 < q) (hu : 0 < u)
    (hk : 0 < k) (hb : 0 < b) (hcs : 0 < cs) (hLs : 0 < Ls)
    (hne : 1 - (lam * vq + flam) * chi0 ≠ 0)
    (hne1 : 1 - (1 * (4 * π / (q / lam) ^ 2) + (-4) * π * 1 / ((q / lam) ^ 2 + 4 * (k / lam) ^ 2 * (1 + 2 * cs * (u / lam ^ 2) / (k / lam) ^ 2) / (1 + 1 * b / (π * (k / lam))))) * ((-(k / lam)) * Ls / π ^ 2) ≠ 0)
    (echi0 : chi0 = (-k) * Ls / π ^ 2)
    (eflam : flam = (-4) * π * lam / (q ^ 2 + 4 * k ^ 2 * (1 + 2 * cs * u / k ^ 2) / (1 + lam * b / (π * k))))
    (evq : vq = 4 * π / q ^ 2) (echil : chil = chi0 / (1 - (lam * vq + flam) * chi0)) :
    chil = lam * ((-(k / lam)) * Ls / π ^ 2 / (1 - (1 * (4 * π / (q / lam) ^ 2) + (-4) * π * 1 / ((q / lam) ^ 2 + 4 * (k / lam) ^ 2 * (1 + 2 * cs * (u / lam ^ 2) / (k / lam) ^ 2) / (1 + 1 * b / (π * (k / lam))))) * ((-(k / lam)) * Ls / π ^ 2))) := by
  subst echil evq eflam echi0
  field_simp

/-- For positive g and fixed positive A, B and X, applying g·d/dg to the integrand of ε_c, (gX)²/(gB)·[1 − (A/(gB))·ln(1 + gB/A)], gives the integrand of U, (gX)²/(A + gB). Both integrands are taken without the weight −12k²z³/π. -/
theorem correlation_integrand_derivative_gives_potential_integrand (g A B X : ℝ) (hg : 0 < g) (hA : 0 < A) (hB : 0 < B) (hX : 0 < X) :
    g * deriv (fun g ↦ (g * X) ^ 2 / (g * B) * (1 - A / (g * B) * log (1 + g * B / A))) g = (g * X) ^ 2 / (A + g * B) := by
  have hder : HasDerivAt (fun g ↦ (g * X) ^ 2 / (g * B) * (1 - A / (g * B) * log (1 + g * B / A))) _ g :=
    ((((hasDerivAt_id' _).mul_const X).fun_pow 2).fun_div ((hasDerivAt_id' _).mul_const B) (by positivity)).fun_mul ((((hasDerivAt_const _ A).fun_div ((hasDerivAt_id' _).mul_const B) (by positivity)).fun_mul (((((hasDerivAt_id' _).mul_const B).div_const A).const_add 1).log (by positivity))).const_sub 1)
  rw [hder.deriv]
  field_simp
  ring

end CouplingConstantScalingOfAModel
